import Mathlib

/-!
# Levelling of a surface ripple during diffusion-limited and reaction-limited wet etching

A solid dissolves under a stagnant liquid layer of mean thickness delta. Dilute etchant, held at concentration c0 at the layer's flat outer edge, diffuses quasi-steadily with diffusivity D to the surface. A first-order reaction consumes it there, with a molar flux of k times the local concentration. Each mole consumed removes a volume Om of solid, and nothing is redeposited.

Over a flat surface, cs is the etchant concentration at the surface, G the concentration gradient along the normal into the liquid, and v the etch rate. A ripple of wavenumber q (2π over the wavelength), with an amplitude small against 1/q and delta, decays at the rate sigma, taken to first order in the amplitude. Lam is the mean thickness removed while the amplitude falls by a factor e. The height by which a broad region of the surface is raised is h0.
-/

open Real

namespace LevellingOfASurfaceRippleDuring

/-- Over a flat surface, the linear concentration profile with gradient c0/(delta + D/k) and surface value D·G/k reaches c0 at the outer edge of the stagnant layer. -/
theorem flat_surface_profile_reaches_c0_at_layer_edge (D k delta c0 G cs : ℝ) (hD : 0 < D) (hk : 0 < k) (hdelta : 0 < delta) (hc0 : 0 < c0)
    (eG : G = c0 / (delta + D / k)) (ecs : cs = D * G / k) :
    cs + G * delta = c0 := by
  subst ecs eG
  field_simp
  ring

/-- The mean etch rate divided by the decay rate of the ripple equals the removed thickness per e-fold, tanh(q·delta)/q + D/k. -/
theorem etch_rate_div_decay_rate_eq_removal_per_e_fold (q D k delta c0 Om Lam G v sigma : ℝ) (hq : 0 < q) (hD : 0 < D) (hk : 0 < k)
    (hdelta : 0 < delta) (hc0 : 0 < c0) (hOm : 0 < Om)
    (eLam : Lam = tanh (q * delta) / q + D / k) (eG : G = c0 / (delta + D / k))
    (ev : v = Om * D * G) (esigma : sigma = v * q / (tanh (q * delta) + D * q / k)) :
    v / sigma = Lam := by
  subst esigma ev eG eLam
  field_simp

/-- The etch rate under a layer of thickness delta − h0 has the derivative v/(delta + D/k) with respect to h0 at h0 = 0. -/
theorem deriv_etch_rate_wrt_raised_height (D k delta c0 Om G v : ℝ) (hD : 0 < D) (hk : 0 < k) (hdelta : 0 < delta) (hc0 : 0 < c0)
    (hOm : 0 < Om) (hne : delta - 0 + D / k ≠ 0) (eG : G = c0 / (delta + D / k))
    (ev : v = Om * D * G) :
    deriv (fun h0 ↦ Om * D * c0 / (delta - h0 + D / k)) 0 = v / (delta + D / k) := by
  subst ev eG
  have hder : HasDerivAt (fun h0 ↦ Om * D * c0 / (delta - h0 + D / k)) _ 0 :=
    (hasDerivAt_const _ (Om * D * c0)).fun_div (((hasDerivAt_id' _).const_sub delta).add_const (D / k)) (by positivity)
  rw [hder.deriv]
  grind

end LevellingOfASurfaceRippleDuring
